import Mathlib

/-!
# Electron heating in an exponentially rising field

Electrons drift through a semiconductor in one dimension and in a steady state, with constant mean velocity v > 0. The band is parabolic, the random velocities are isotropic, and carrier generation, recombination and electron heat conduction are neglected. The lattice temperature is uniform. Collisions remove energy from each electron at the mean rate 3k/(2·tau) times the heating, which is the electron temperature minus the lattice temperature. Here k is Boltzmann's constant and tau the constant energy relaxation time. The elementary charge is q > 0, and lt = 5·v·tau/3 is the energy relaxation length. The field magnitude at position y along the drift is P·exp(y/ell), where P is its value at y = 0 and ell the distance over which it grows by a factor e. The heating at y is ths.
-/

open Real

namespace ElectronHeatingInAnExponentiallyRising

/-- The local heating at field P, written with the energy relaxation length as 2·q·lt·P/(5·k), equals 2·q·v·tau·P/(3·k), written with the energy relaxation time. -/
theorem local_heating_from_length_eq_from_time (q k v tau P lt : ℝ) (hq : 0 < q) (hk : 0 < k) (hv : 0 < v) (htau : 0 < tau) (hP : 0 < P)
    (elt : lt = 5 * v * tau / 3) :
    2 * q * lt * P / (5 * k) = 2 * q * v * tau * P / (3 * k) := by
  subst elt
  ring

/-- At any y > 0 in the exponential field, the given heating profile satisfies the energy balance per electron: 5·k·v/2 times the derivative of the heating with respect to y equals the field's work rate minus the collision loss rate. -/
theorem exponential_heating_satisfies_energy_balance (y ell q k v tau P lt ths : ℝ) (hy : 0 < y) (hell : 0 < ell) (hq : 0 < q) (hk : 0 < k)
    (hv : 0 < v) (htau : 0 < tau) (hP : 0 < P) (elt : lt = 5 * v * tau / 3)
    (eths : ths = 2 * q / (5 * k) * P * exp (y / ell) * ell * lt / (ell + lt)) :
    5 * k * v * deriv (fun y ↦ 2 * q / (5 * k) * P * exp (y / ell) * ell * (5 * v * tau / 3) / (ell + 5 * v * tau / 3)) y / 2 = q * v * P * exp (y / ell) - 3 * k * ths / (2 * tau) := by
  subst eths elt
  have hder : HasDerivAt (fun y ↦ 2 * q / (5 * k) * P * exp (y / ell) * ell * (5 * v * tau / 3) / (ell + 5 * v * tau / 3)) _ y :=
    (((((hasDerivAt_id' _).div_const ell).exp.const_mul (2 * q / (5 * k) * P)).mul_const ell).mul_const (5 * v * tau / 3)).div_const (ell + 5 * v * tau / 3)
  rw [hder.deriv]
  field_simp
  ring

end ElectronHeatingInAnExponentiallyRising
